import Mathlib

/-!
# Maxwell–Wagner relaxation of a bilayer gate dielectric

Two planar, initially uncharged layers lie between ideal conductors, layer 1 at the gate, layer 2 at the substrate. They are homogeneous, linear and ohmic, with absolute permittivities e1, e2, conductivities s1, s2 and thicknesses d1, d2, all positive. Fields are quasistatic and count positive towards the substrate. U > 0 is the gate voltage across both layers, q the free interface charge per area, and f1, f2 are the uniform layer fields at that charge. Write As = e1·d2 + e2·d1 and Bs = s1·d2 + s2·d1. The mismatch is Ms = s1·e2 − s2·e1, the Maxwell–Wagner time is ts = As/Bs, and lam scales the thicknesses. At time t after the voltage steps from zero to U, Qt is the interface charge per area and g1, g2 are the layer fields. Qs = Ms·U/Bs is the final value of Qt.
-/

open Real

namespace MaxwellWagnerRelaxationOfABilayer

/-- The mismatch Ms equals s1·s2 times the difference e2/s2 − e1/s1 of the layers' dielectric relaxation times. -/
theorem mismatch_eq_conductivities_mul_relaxation_time_difference (e1 e2 s1 s2 Ms : ℝ) (he1 : 0 < e1) (he2 : 0 < e2) (hs1 : 0 < s1) (hs2 : 0 < s2)
    (eMs : Ms = s1 * e2 - s2 * e1) :
    Ms = s1 * s2 * (e2 / s2 - e1 / s1) := by
  subst eMs
  field_simp

/-- At voltage U and interface charge q, the net conduction current density into the interface, s1·f1 − s2·f2, equals (Ms·U − Bs·q)/As. -/
theorem net_current_into_interface (e1 e2 s1 s2 d1 d2 U q As Bs Ms f1 f2 : ℝ) (he1 : 0 < e1) (he2 : 0 < e2) (hs1 : 0 < s1)
    (hs2 : 0 < s2) (hd1 : 0 < d1) (hd2 : 0 < d2) (hU : 0 < U) (eAs : As = e1 * d2 + e2 * d1)
    (eBs : Bs = s1 * d2 + s2 * d1) (eMs : Ms = s1 * e2 - s2 * e1)
    (ef1 : f1 = (e2 * U - d2 * q) / As) (ef2 : f2 = (e1 * U + d1 * q) / As) :
    s1 * f1 - s2 * f2 = (Ms * U - Bs * q) / As := by
  subst ef2 ef1 eMs eBs eAs
  ring

/-- Take the derivative of the net current density into the interface with respect to q at fixed voltage, assumed nonzero. Its negative reciprocal is the Maxwell–Wagner time As/Bs. -/
theorem relaxation_time_from_slope_of_net_current (e1 e2 s1 s2 d1 d2 U q : ℝ) (he1 : 0 < e1) (he2 : 0 < e2) (hs1 : 0 < s1) (hs2 : 0 < s2)
    (hd1 : 0 < d1) (hd2 : 0 < d2) (hU : 0 < U)
    (hne : deriv (fun q ↦ s1 * ((e2 * U - d2 * q) / (e1 * d2 + e2 * d1)) - s2 * ((e1 * U + d1 * q) / (e1 * d2 + e2 * d1))) q ≠ 0) :
    (-1) / deriv (fun q ↦ s1 * ((e2 * U - d2 * q) / (e1 * d2 + e2 * d1)) - s2 * ((e1 * U + d1 * q) / (e1 * d2 + e2 * d1))) q = (e1 * d2 + e2 * d1) / (s1 * d2 + s2 * d1) := by
  have hder : HasDerivAt (fun q ↦ s1 * ((e2 * U - d2 * q) / (e1 * d2 + e2 * d1)) - s2 * ((e1 * U + d1 * q) / (e1 * d2 + e2 * d1))) _ q :=
    (((((hasDerivAt_id' _).const_mul d2).const_sub (e2 * U)).div_const (e1 * d2 + e2 * d1)).const_mul s1).fun_sub (((((hasDerivAt_id' _).const_mul d1).const_add (e1 * U)).div_const (e1 * d2 + e2 * d1)).const_mul s2)
  rw [hder.deriv]
  grind

/-- The Maxwell–Wagner time is unchanged when both thicknesses are multiplied by the same positive factor lam. -/
theorem relaxation_time_invariant_under_thickness_scaling (e1 e2 s1 s2 d1 d2 lam As Bs ts : ℝ) (he1 : 0 < e1) (he2 : 0 < e2) (hs1 : 0 < s1)
    (hs2 : 0 < s2) (hd1 : 0 < d1) (hd2 : 0 < d2) (hlam : 0 < lam)
    (eAs : As = e1 * d2 + e2 * d1) (eBs : Bs = s1 * d2 + s2 * d1) (ets : ts = As / Bs) :
    (e1 * lam * d2 + e2 * lam * d1) / (s1 * lam * d2 + s2 * lam * d1) = ts := by
  subst ets eBs eAs
  field_simp

/-- The Maxwell–Wagner time equals the sum of the layer capacitances per area, e1/d1 + e2/d2, divided by the sum of the layer conductances per area, s1/d1 + s2/d2. -/
theorem relaxation_time_eq_capacitance_sum_div_conductance_sum (e1 e2 s1 s2 d1 d2 As Bs ts : ℝ) (he1 : 0 < e1) (he2 : 0 < e2) (hs1 : 0 < s1)
    (hs2 : 0 < s2) (hd1 : 0 < d1) (hd2 : 0 < d2) (eAs : As = e1 * d2 + e2 * d1)
    (eBs : Bs = s1 * d2 + s2 * d1) (ets : ts = As / Bs) :
    (e1 / d1 + e2 / d2) / (s1 / d1 + s2 / d2) = ts := by
  subst ets eBs eAs
  field_simp

/-- At fixed voltage, the derivative with respect to q of the interface potential relative to the substrate (the field in layer 2 times d2) is the reciprocal of the sum of the layer capacitances per area. -/
theorem interface_potential_slope_eq_inverse_capacitance_sum (e1 e2 d1 d2 U q : ℝ) (he1 : 0 < e1) (he2 : 0 < e2) (hd1 : 0 < d1) (hd2 : 0 < d2)
    (hU : 0 < U) :
    deriv (fun q ↦ (e1 * U + d1 * q) / (e1 * d2 + e2 * d1) * d2) q = 1 / (e1 / d1 + e2 / d2) := by
  have hder : HasDerivAt (fun q ↦ (e1 * U + d1 * q) / (e1 * d2 + e2 * d1) * d2) _ q :=
    ((((hasDerivAt_id' _).const_mul d1).const_add (e1 * U)).div_const (e1 * d2 + e2 * d1)).mul_const d2
  rw [hder.deriv]
  field_simp

/-- The Maxwell–Wagner time is the mean of the dielectric relaxation times e1/s1 and e2/s2 with the weights s1·d2/Bs and s2·d1/Bs, respectively. -/
theorem relaxation_time_eq_weighted_mean_of_layer_times (e1 e2 s1 s2 d1 d2 Bs As ts : ℝ) (he1 : 0 < e1) (he2 : 0 < e2) (hs1 : 0 < s1)
    (hs2 : 0 < s2) (hd1 : 0 < d1) (hd2 : 0 < d2) (eBs : Bs = s1 * d2 + s2 * d1)
    (eAs : As = e1 * d2 + e2 * d1) (ets : ts = As / Bs) :
    s1 * d2 / Bs * (e1 / s1) + s2 * d1 / Bs * (e2 / s2) = ts := by
  subst ets eAs eBs
  field_simp

/-- For t > 0, the interface charge Qt = Qs·(1 − exp(−t/ts)) satisfies the relaxation equation ts·dQt/dt + Qt = Ms·U/Bs. -/
theorem step_charge_satisfies_relaxation_equation (e1 e2 s1 s2 d1 d2 U t Bs Ms Qs As ts Qt : ℝ) (he1 : 0 < e1) (he2 : 0 < e2)
    (hs1 : 0 < s1) (hs2 : 0 < s2) (hd1 : 0 < d1) (hd2 : 0 < d2) (hU : 0 < U) (ht : 0 < t)
    (eBs : Bs = s1 * d2 + s2 * d1) (eMs : Ms = s1 * e2 - s2 * e1) (eQs : Qs = Ms * U / Bs)
    (eAs : As = e1 * d2 + e2 * d1) (ets : ts = As / Bs)
    (eQt : Qt = Qs * (1 - exp ((-t) / ts))) :
    ts * deriv (fun t ↦ (s1 * e2 - s2 * e1) * U / (s1 * d2 + s2 * d1) * (1 - exp ((-t) / ((e1 * d2 + e2 * d1) / (s1 * d2 + s2 * d1))))) t + Qt = Ms * U / Bs := by
  subst eQt ets eAs eQs eMs eBs
  have hder : HasDerivAt (fun t ↦ (s1 * e2 - s2 * e1) * U / (s1 * d2 + s2 * d1) * (1 - exp ((-t) / ((e1 * d2 + e2 * d1) / (s1 * d2 + s2 * d1))))) _ t :=
    (((hasDerivAt_id' _).fun_neg.div_const ((e1 * d2 + e2 * d1) / (s1 * d2 + s2 * d1))).exp.const_sub 1).const_mul ((s1 * e2 - s2 * e1) * U / (s1 * d2 + s2 * d1))
  rw [hder.deriv]
  field_simp
  ring

/-- The expression Qs·(1 − exp(−t/ts)) for the interface charge is zero at t = 0. -/
theorem step_charge_vanishes_initially (e1 e2 s1 s2 d1 d2 U : ℝ) (he1 : 0 < e1) (he2 : 0 < e2) (hs1 : 0 < s1) (hs2 : 0 < s2)
    (hd1 : 0 < d1) (hd2 : 0 < d2) (hU : 0 < U) :
    (s1 * e2 - s2 * e1) * U / (s1 * d2 + s2 * d1) * (1 - exp ((-0) / ((e1 * d2 + e2 * d1) / (s1 * d2 + s2 * d1)))) = 0 := by
  norm_num

/-- The combination e2·Bs − d2·Ms, which arises in the field of layer 1 at the final charge Qs, equals s2·As. -/
theorem final_field_numerator_identity_layer_one (e1 e2 s1 s2 d1 d2 As Bs Ms : ℝ) (he1 : 0 < e1) (he2 : 0 < e2) (hs1 : 0 < s1)
    (hs2 : 0 < s2) (hd1 : 0 < d1) (hd2 : 0 < d2) (eAs : As = e1 * d2 + e2 * d1)
    (eBs : Bs = s1 * d2 + s2 * d1) (eMs : Ms = s1 * e2 - s2 * e1) :
    e2 * Bs - d2 * Ms = s2 * As := by
  subst eMs eBs eAs
  ring

/-- The combination e1·Bs + d1·Ms, which arises in the field of layer 2 at the final charge Qs, equals s1·As. -/
theorem final_field_numerator_identity_layer_two (e1 e2 s1 s2 d1 d2 As Bs Ms : ℝ) (he1 : 0 < e1) (he2 : 0 < e2) (hs1 : 0 < s1)
    (hs2 : 0 < s2) (hd1 : 0 < d1) (hd2 : 0 < d2) (eAs : As = e1 * d2 + e2 * d1)
    (eBs : Bs = s1 * d2 + s2 * d1) (eMs : Ms = s1 * e2 - s2 * e1) :
    e1 * Bs + d1 * Ms = s1 * As := by
  subst eMs eBs eAs
  ring

/-- For the transient fields g1 = s2·U/Bs + (d2·Qs/As)·exp(−t/ts) and g2 = s1·U/Bs − (d1·Qs/As)·exp(−t/ts), the voltage drops g1·d1 and g2·d2 add up to U at every t > 0. -/
theorem transient_voltage_drops_sum_to_gate_voltage (e1 e2 s1 s2 d1 d2 U t As Bs Ms Qs ts g1 g2 : ℝ) (he1 : 0 < e1) (he2 : 0 < e2)
    (hs1 : 0 < s1) (hs2 : 0 < s2) (hd1 : 0 < d1) (hd2 : 0 < d2) (hU : 0 < U) (ht : 0 < t)
    (eAs : As = e1 * d2 + e2 * d1) (eBs : Bs = s1 * d2 + s2 * d1)
    (eMs : Ms = s1 * e2 - s2 * e1) (eQs : Qs = Ms * U / Bs) (ets : ts = As / Bs)
    (eg1 : g1 = s2 * U / Bs + d2 * Qs / As * exp ((-t) / ts))
    (eg2 : g2 = s1 * U / Bs - d1 * Qs / As * exp ((-t) / ts)) :
    g1 * d1 + g2 * d2 = U := by
  subst eg2 eg1 ets eQs eMs eBs eAs
  field_simp
  ring

end MaxwellWagnerRelaxationOfABilayer
